import Mathlib

/-!
# Energies of the maximum-spin terms of dⁿ and fⁿ

Electrons with parallel spins occupy a d or f shell with one radial function. Coulomb repulsion is treated to first order, without spin–orbit coupling. The electron number is n or u1 (physically at most 5 for d, 7 for f), L is the total orbital quantum number, and G is the term's G₂ Casimir eigenvalue. Fᵏ are Slater integrals, with F0 = F⁰. A, B, E0, E3 are Racah's parameters. The following expressions are taken as given.

d shell: F2 = F²/49, F4 = F⁴/441, A = F0−49·F4, B = F2−5·F4. The term energy is n(n−1)(A−8B)/2 − 3B[L(L+1)−6n]/2.

f shell: F2 = F²/225, F4 = F⁴/1089, F6 = (5/429)²F⁶, E0 = F0−10·F2−33·F4−286·F6, E3 = (5·F2+6·F4−91·F6)/3. A triplet pair interacts through E0 − 3·E3·(lᵢ·lⱼ) + 36·E3·gᵢⱼ. Over all pairs, the orbital scalar product lᵢ·lⱼ sums to [L(L+1)−12n]/2, and the Casimir operator's pair part gᵢⱼ to G−n/2. Ef denotes the closed-form term energy.
-/

open Real

namespace EnergiesOfTheMaximumSpinTerms

/-- In the f shell, the repulsion summed over pairs, n(n−1)·E0/2 − 3·E3·[L(L+1) − 12n]/2 + 36·E3·(G − n/2), equals the closed form Ef = n(n−1)·E0/2 + E3·[36G − 3L(L+1)/2]. -/
theorem f_shell_pair_sum_eq_closed_form (F0 F2 F4 F6 n L G E0 E3 Ef : ℝ) (hF0 : 0 < F0) (hF2 : 0 < F2) (hF4 : 0 < F4)
    (hF6 : 0 < F6) (hn : 0 < n) (hL : 0 < L) (hG : 0 < G)
    (eE0 : E0 = F0 - 10 * F2 - 33 * F4 - 286 * F6)
    (eE3 : E3 = (5 * F2 + 6 * F4 - 91 * F6) / 3)
    (eEf : Ef = n * (n - 1) * E0 / 2 + E3 * (36 * G - 3 * L * (L + 1) / 2)) :
    n * (n - 1) * E0 / 2 - 3 * E3 * (L * (L + 1) - 12 * n) / 2 + 36 * E3 * (G - n / 2) = Ef := by
  subst eEf eE3 eE0
  ring

/-- At fixed L, the d-shell energy expression for 5 − u1 electrons minus that for u1 electrons equals (5 − 2·u1)(2A − 7B). -/
theorem d_shell_energy_shift_under_complement (F0 F2 F4 L u1 A B : ℝ) (hF0 : 0 < F0) (hF2 : 0 < F2) (hF4 : 0 < F4) (hL : 0 < L)
    (hu1 : 0 < u1) (eA : A = F0 - 49 * F4) (eB : B = F2 - 5 * F4) :
    (5 - u1) * (5 - u1 - 1) * (F0 - 49 * F4 - 8 * (F2 - 5 * F4)) / 2 - 3 * (F2 - 5 * F4) * (L * (L + 1) - 6 * (5 - u1)) / 2 - (u1 * (u1 - 1) * (F0 - 49 * F4 - 8 * (F2 - 5 * F4)) / 2 - 3 * (F2 - 5 * F4) * (L * (L + 1) - 6 * u1) / 2) = (5 - 2 * u1) * (2 * A - 7 * B) := by
  subst eB eA
  ring

/-- At fixed L and G, the f-shell energy expression for 7 − u1 electrons minus that for u1 electrons equals 3(7 − 2·u1)·E0. -/
theorem f_shell_energy_shift_under_complement (F0 F2 F4 F6 L G u1 E0 : ℝ) (hF0 : 0 < F0) (hF2 : 0 < F2) (hF4 : 0 < F4) (hF6 : 0 < F6)
    (hL : 0 < L) (hG : 0 < G) (hu1 : 0 < u1) (eE0 : E0 = F0 - 10 * F2 - 33 * F4 - 286 * F6) :
    (7 - u1) * (7 - u1 - 1) * (F0 - 10 * F2 - 33 * F4 - 286 * F6) / 2 + (5 * F2 + 6 * F4 - 91 * F6) / 3 * (36 * G - 3 * L * (L + 1) / 2) - (u1 * (u1 - 1) * (F0 - 10 * F2 - 33 * F4 - 286 * F6) / 2 + (5 * F2 + 6 * F4 - 91 * F6) / 3 * (36 * G - 3 * L * (L + 1) / 2)) = 3 * (7 - 2 * u1) * E0 := by
  subst eE0
  ring

end EnergiesOfTheMaximumSpinTerms
